import Mathlib

/-!
# Interface-trap loss measured through a gate oxide

A small AC voltage of angular frequency ω is applied to the gate of an n-type silicon stack in depletion. The oxide is lossless, and interface traps exchange electrons with the conduction band alone. Capacitances and conductances are per area.

For traps at one level, cn is the capture coefficient, n the steady electron density at the surface, em the emission rate and f0 the steady fraction of traps holding an electron. Cox, CD and Cit are the oxide, depletion and low-frequency trap capacitances, with A = Cox + CD and B = A + Cit. The measured loss is Gm/ω, with Gm the conductance seen from the gate. P = Cox²·Cit/(2AB) is its peak value over frequency, and τ is the trap time constant.

For one or more levels, K is the complex capacitance of depletion layer and traps together, s = Cox + Re K and b = −Im K.
-/

open Real

namespace InterfaceTrapLossMeasuredThroughA

/-- At fixed capture coefficient and emission rate, the derivative of the steady-state trap occupancy with respect to the logarithm of the surface electron density is f0(1 − f0). -/
theorem occupancy_derivative_wrt_log_electron_density (cn n em f0 : ℝ) (hcn : 0 < cn) (hn : 0 < n) (hem : 0 < em)
    (ef0 : f0 = cn * n / (cn * n + em)) :
    n * deriv (fun n ↦ cn * n / (cn * n + em)) n = f0 * (1 - f0) := by
  subst ef0
  have hder : HasDerivAt (fun n ↦ cn * n / (cn * n + em)) _ n :=
    ((hasDerivAt_id' _).const_mul cn).fun_div (((hasDerivAt_id' _).const_mul cn).add_const em) (by positivity)
  rw [hder.deriv]
  field_simp

/-- For a single trap level, the measured loss at ωτ = B/A equals P. -/
theorem measured_loss_at_peak_frequency (Cox CD Cit A B P : ℝ) (hCox : 0 < Cox) (hCD : 0 < CD) (hCit : 0 < Cit)
    (eA : A = Cox + CD) (eB : B = A + Cit) (eP : P = Cox ^ 2 * Cit / (2 * A * B)) :
    Cox ^ 2 * Cit * (B / A) / ((Cox + CD + Cit) ^ 2 + (Cox + CD) ^ 2 * (B / A) ^ 2) = P := by
  subst eP eB eA
  field_simp
  ring

/-- The measured loss divided by Cox², which is b/(s² + b²), differs from 1/(2s) by the square (s − b)² divided by 2s(s² + b²). -/
theorem measured_loss_gap_as_square (s b : ℝ) (hs : 0 < s) (hb : 0 < b) :
    1 / (2 * s) - b / (s ^ 2 + b ^ 2) = (s - b) ^ 2 / (2 * s * (s ^ 2 + b ^ 2)) := by
  field_simp
  ring

/-- At fixed oxide and depletion capacitances, the derivative of ln P with respect to ln Cit is A/B. -/
theorem log_log_derivative_of_peak_loss (Cox CD Cit A B P : ℝ) (hCox : 0 < Cox) (hCD : 0 < CD) (hCit : 0 < Cit)
    (eA : A = Cox + CD) (eB : B = A + Cit) (eP : P = Cox ^ 2 * Cit / (2 * A * B)) :
    deriv (fun Cit ↦ Cox ^ 2 * Cit / (2 * (Cox + CD) * (Cox + CD + Cit))) Cit * Cit / P = A / B := by
  subst eP eB eA
  have hder : HasDerivAt (fun Cit ↦ Cox ^ 2 * Cit / (2 * (Cox + CD) * (Cox + CD + Cit))) _ Cit :=
    ((hasDerivAt_id' _).const_mul (Cox ^ 2)).fun_div (((hasDerivAt_id' _).const_add (Cox + CD)).const_mul (2 * (Cox + CD))) (by positivity)
  rw [hder.deriv]
  field_simp
  ring

end InterfaceTrapLossMeasuredThroughA
